import Mathlib

/-!
# Outermost and innermost loop radii after four spacer generations

A mandrel of width u0 ends in a semicircle. Four conformal spacer generations follow, with thicknesses u1, u2, u3 and u4, and all five lengths are positive. Each spacer grows on the walls of the previous generation, which is then removed, and facing spacers are assumed never to meet. The spacers wrap around the mandrel's end as concentric semicircular loops.

The first loop has mid-radius (u0 + u1)/2. Each later step replaces a loop by two, with mid-radii shifted outwards and inwards by (u1 + u2)/2, (u2 + u3)/2 and (u3 + u4)/2 in steps 2, 3 and 4 respectively. The edges of a final loop lie u4/2 on either side of its mid-radius. The theorems take this geometry as given and simplify the resulting sums for the two extreme radii.
-/

open Real

namespace OutermostAndInnermostLoopRadiiAfter

/-- The outer radius of the outermost loop, written as the first mid-radius plus the three outward shifts plus half the final line width, equals half the mandrel width plus all four spacer thicknesses. -/
theorem outermost_loop_outer_radius_sum (u0 u1 u2 u3 u4 : ℝ) (hu0 : 0 < u0) (hu1 : 0 < u1) (hu2 : 0 < u2) (hu3 : 0 < u3)
    (hu4 : 0 < u4) :
    (u0 + u1) / 2 + (u1 + u2) / 2 + (u2 + u3) / 2 + (u3 + u4) / 2 + u4 / 2 = u0 / 2 + u1 + u2 + u3 + u4 := by
  ring

/-- The inner radius of the innermost loop, written as the first mid-radius minus the three inward shifts minus half the final line width, equals half the mandrel width minus the second, third and fourth spacer thicknesses. The first spacer thickness u1 cancels. -/
theorem innermost_loop_inner_radius_sum (u0 u1 u2 u3 u4 : ℝ) (hu0 : 0 < u0) (hu1 : 0 < u1) (hu2 : 0 < u2) (hu3 : 0 < u3)
    (hu4 : 0 < u4) :
    (u0 + u1) / 2 - (u1 + u2) / 2 - (u2 + u3) / 2 - (u3 + u4) / 2 - u4 / 2 = u0 / 2 - u2 - u3 - u4 := by
  ring

end OutermostAndInnermostLoopRadiiAfter
